import Mathlib

/-!
# Switching fields and equal free energies of an antiferroelectric-like Landau film

A uniformly polarised film in a field E has the free energy density aP²/2−bP⁴/4+cP⁶/6−EP, with a,b,c>0. Polarisation P is measured in units P₀=√(b/c), field in units bP₀³. With x the scaled polarisation, e the scaled field and tt=ac/b², the scaled free energy is g=tt·x²/2−x⁴/4+x⁶/6−e·x. The equation of state is e=h(x)=tt·x−x³+x⁵, and hs denotes h(x).

The film switches when its local minimum disappears, at a scaled polarisation uu with dh/dx=0, so that tt=3uu²−5uu⁴. For 0<tt<9/20, ss=√(9−20tt) lies between 0 and 3; eFs and eBs are the scaled forward and backward switching fields, where the low and high polarisation branches end.

For two minima of equal free energy, sgs and qq are the sum and product of their scaled polarisations. The symbols ts and tq stand for tt expressed through ss and qq, respectively.
-/

open Real

namespace SwitchingFieldsAndEqualFreeEnergies

/-- The slope of the equation of state is dh/dx = 5(x² − 3/10)² + tt − 9/20. -/
theorem equation_of_state_slope_completed_square (x tt : ℝ) (hx : 0 < x) (htt : 0 < tt) :
    deriv (fun x ↦ tt * x - x ^ 3 + x ^ 5) x = 5 * (x ^ 2 - 3 / 10) ^ 2 + tt - 9 / 20 := by
  have hder : HasDerivAt (fun x ↦ tt * x - x ^ 3 + x ^ 5) _ x :=
    (((hasDerivAt_id' _).const_mul tt).fun_sub ((hasDerivAt_id' _).fun_pow 3)).fun_add ((hasDerivAt_id' _).fun_pow 5)
  rw [hder.deriv]
  ring

/-- With tt = 3uu² − 5uu⁴, the condition for zero slope at uu, the field at that polarisation is h(uu) = 2uu³(1 − 2uu²). -/
theorem field_at_switching_point (uu : ℝ) (huu : 0 < uu) :
    (3 * uu ^ 2 - 5 * uu ^ 4) * uu - uu ^ 3 + uu ^ 5 = 2 * uu ^ 3 * (1 - 2 * uu ^ 2) := by
  ring

/-- For the coefficient ts = (9 − ss²)/20, the equation of state at the polarisation √((3 − ss)/10) gives the forward switching field eFs = (2/5)(2 + ss)(√((3 − ss)/10))³. -/
theorem forward_switching_field_closed_form (ss eFs ts : ℝ) (hss : 0 < ss) (eeFs : eFs = 2 / 5 * (2 + ss) * (√((3 - ss) / 10)) ^ 3)
    (ets : ts = (9 - ss ^ 2) / 20) :
    ts * √((3 - ss) / 10) - (√((3 - ss) / 10)) ^ 3 + (√((3 - ss) / 10)) ^ 5 = eFs := by
  subst ets eeFs
  grind

/-- For the coefficient ts = (9 − ss²)/20, the equation of state at the polarisation √((3 + ss)/10) gives the backward switching field eBs = (2/5)(2 − ss)(√((3 + ss)/10))³. -/
theorem backward_switching_field_closed_form (ss eBs ts : ℝ) (hss : 0 < ss) (eeBs : eBs = 2 / 5 * (2 - ss) * (√((3 + ss) / 10)) ^ 3)
    (ets : ts = (9 - ss ^ 2) / 20) :
    ts * √((3 + ss) / 10) - (√((3 + ss) / 10)) ^ 3 + (√((3 + ss) / 10)) ^ 5 = eBs := by
  subst ets eeBs
  grind

/-- The field hs given by the equation of state equals the polarisation x times (x² − 1/2)² + tt − 1/4. -/
theorem equation_of_state_factorisation (x tt hs : ℝ) (hx : 0 < x) (htt : 0 < tt) (ehs : hs = tt * x - x ^ 3 + x ^ 5) :
    hs = x * ((x ^ 2 - 1 / 2) ^ 2 + tt - 1 / 4) := by
  subst ehs
  ring

/-- With tt = 3uu² − 5uu⁴, the difference between h(x) and the switching field 2uu³(1 − 2uu²) is (x − uu)² times the cubic x³ + 2uu·x² + (3uu² − 1)x + 4uu³ − 2uu. -/
theorem field_minus_switching_field_factorisation (x uu : ℝ) (hx : 0 < x) (huu : 0 < uu) :
    (3 * uu ^ 2 - 5 * uu ^ 4) * x - x ^ 3 + x ^ 5 - 2 * uu ^ 3 * (1 - 2 * uu ^ 2) = (x - uu) ^ 2 * (x ^ 3 + 2 * uu * x ^ 2 + (3 * uu ^ 2 - 1) * x + 4 * uu ^ 3 - 2 * uu) := by
  ring

/-- For qq > 0, the values sgs = √(3(1 + 2qq)/4) and tq = 3/16 + qq/2 + 5qq²/4 satisfy sgs⁴ − sgs²·qq + 3qq² = 3tq, one of the coefficient relations for two minima of equal free energy. -/
theorem equal_free_energy_coefficient_relation (qq sgs tq : ℝ) (hqq : 0 < qq) (esgs : sgs = √(3 * (1 + 2 * qq) / 4))
    (etq : tq = 3 / 16 + qq / 2 + 5 * qq ^ 2 / 4) :
    sgs ^ 4 - sgs ^ 2 * qq + 3 * qq ^ 2 = 3 * tq := by
  subst etq esgs
  field_simp
  rw [Real.sq_sqrt (by positivity)]
  ring

/-- Let qq > 0, sgs = √(3(1 + 2qq)/4) and tq = 3/16 + qq/2 + 5qq²/4. The free energy g with coefficient tq at the field sgs³·qq/3, plus the constant qq²(sgs² + qq)/6, equals (x² − sgs·x + qq)²((x + sgs)² + qq)/6. -/
theorem free_energy_factorisation_at_equal_energy_field (x qq sgs tq : ℝ) (hx : 0 < x) (hqq : 0 < qq) (esgs : sgs = √(3 * (1 + 2 * qq) / 4))
    (etq : tq = 3 / 16 + qq / 2 + 5 * qq ^ 2 / 4) :
    tq * x ^ 2 / 2 - x ^ 4 / 4 + x ^ 6 / 6 - sgs ^ 3 * qq * x / 3 + qq ^ 2 * (sgs ^ 2 + qq) / 6 = (x ^ 2 - sgs * x + qq) ^ 2 * ((x + sgs) ^ 2 + qq) / 6 := by
  subst etq esgs
  grind

end SwitchingFieldsAndEqualFreeEnergies
